import Mathlib

/-!
# Thermal expansion and bulk modulus of a polycrystal with hexagonal grains

A dense single-phase polycrystal consists of bonded hexagonal grains and is isotropic as a whole. Its response to small changes of temperature and pressure is linear and elastic. The linear thermal expansion coefficients are xa across and xc along the hexagonal axis of a grain, and y for the polycrystal. The isothermal linear compressibilities of a grain (shortening per length and per unit of pressure) are p1 across and p2 along the axis. Written with the isothermal compliances S11, S12, S13 and S33, the same two are bas = S11 + S12 + S13 and bcs = 2·S13 + S33. The weight of the hexagonal axis is wsym = (y − xa)/(xc − xa), and the isothermal bulk modulus of the polycrystal is Ksym = 1/(3((1 − wsym)·p1 + wsym·p2)).
-/

open Real

namespace ThermalExpansionAndBulkModulusOf

/-- The derivative of the axis weight with respect to the grain's expansion coefficient across the axis, with the other two expansion coefficients fixed, is −(1 − wsym)/(xc − xa). -/
theorem deriv_axis_weight_wrt_transverse_expansion (xa xc y wsym : ℝ) (hxa : 0 < xa) (hxc : 0 < xc) (hy : 0 < y) (hne : xc - xa ≠ 0)
    (ewsym : wsym = (y - xa) / (xc - xa)) :
    deriv (fun xa ↦ (y - xa) / (xc - xa)) xa = (-(1 - wsym)) / (xc - xa) := by
  subst ewsym
  have hder : HasDerivAt (fun xa ↦ (y - xa) / (xc - xa)) _ xa :=
    ((hasDerivAt_id' _).const_sub y).fun_div ((hasDerivAt_id' _).const_sub xc) hne
  rw [hder.deriv]
  field_simp
  ring

/-- The derivative of the axis weight with respect to the grain's expansion coefficient along the axis, with the other two expansion coefficients fixed, is −wsym/(xc − xa). -/
theorem deriv_axis_weight_wrt_axial_expansion (xa xc y wsym : ℝ) (hxa : 0 < xa) (hxc : 0 < xc) (hy : 0 < y) (hne : xc - xa ≠ 0)
    (ewsym : wsym = (y - xa) / (xc - xa)) :
    deriv (fun xc ↦ (y - xa) / (xc - xa)) xc = (-wsym) / (xc - xa) := by
  subst ewsym
  have hder : HasDerivAt (fun xc ↦ (y - xa) / (xc - xa)) _ xc :=
    (hasDerivAt_const _ (y - xa)).fun_div ((hasDerivAt_id' _).sub_const xa) hne
  rw [hder.deriv]
  field_simp
  ring

/-- The derivative of the polycrystal's bulk modulus, as given by the weighted compressibilities, with respect to the polycrystal's expansion coefficient is −3·Ksym²·(p2 − p1)/(xc − xa). The expansion coefficients and compressibilities of the grains are held fixed. -/
theorem deriv_bulk_modulus_wrt_polycrystal_expansion (xa xc y p1 p2 wsym Ksym : ℝ) (hxa : 0 < xa) (hxc : 0 < xc) (hy : 0 < y) (hp1 : 0 < p1)
    (hp2 : 0 < p2) (hne : xc - xa ≠ 0) (hne1 : 3 * ((1 - wsym) * p1 + wsym * p2) ≠ 0)
    (hne2 : 3 * ((1 - (y - xa) / (xc - xa)) * p1 + (y - xa) / (xc - xa) * p2) ≠ 0)
    (ewsym : wsym = (y - xa) / (xc - xa))
    (eKsym : Ksym = 1 / (3 * ((1 - wsym) * p1 + wsym * p2))) :
    deriv (fun y ↦ 1 / (3 * ((1 - (y - xa) / (xc - xa)) * p1 + (y - xa) / (xc - xa) * p2))) y = (-3) * Ksym ^ 2 * (p2 - p1) / (xc - xa) := by
  subst eKsym ewsym
  have hder : HasDerivAt (fun y ↦ 1 / (3 * ((1 - (y - xa) / (xc - xa)) * p1 + (y - xa) / (xc - xa) * p2))) _ y :=
    (hasDerivAt_const _ 1).fun_div (((((((hasDerivAt_id' _).sub_const xa).div_const (xc - xa)).const_sub 1).mul_const p1).fun_add ((((hasDerivAt_id' _).sub_const xa).div_const (xc - xa)).mul_const p2)).const_mul 3) hne2
  rw [hder.deriv]
  field_simp
  ring

/-- The derivative of the same bulk modulus with respect to the grain's linear compressibility across the axis is −3·Ksym²·(1 − wsym), with the other compressibility and all expansion coefficients fixed. -/
theorem deriv_bulk_modulus_wrt_transverse_compressibility (xa xc y p1 p2 wsym Ksym : ℝ) (hxa : 0 < xa) (hxc : 0 < xc) (hy : 0 < y) (hp1 : 0 < p1)
    (hp2 : 0 < p2) (hne : xc - xa ≠ 0) (hne1 : 3 * ((1 - wsym) * p1 + wsym * p2) ≠ 0)
    (hne2 : 3 * ((1 - (y - xa) / (xc - xa)) * p1 + (y - xa) / (xc - xa) * p2) ≠ 0)
    (ewsym : wsym = (y - xa) / (xc - xa))
    (eKsym : Ksym = 1 / (3 * ((1 - wsym) * p1 + wsym * p2))) :
    deriv (fun p1 ↦ 1 / (3 * ((1 - (y - xa) / (xc - xa)) * p1 + (y - xa) / (xc - xa) * p2))) p1 = (-3) * Ksym ^ 2 * (1 - wsym) := by
  subst eKsym ewsym
  have hder : HasDerivAt (fun p1 ↦ 1 / (3 * ((1 - (y - xa) / (xc - xa)) * p1 + (y - xa) / (xc - xa) * p2))) _ p1 :=
    (hasDerivAt_const _ 1).fun_div ((((hasDerivAt_id' _).const_mul (1 - (y - xa) / (xc - xa))).add_const ((y - xa) / (xc - xa) * p2)).const_mul 3) hne2
  rw [hder.deriv]
  field_simp
  ring

/-- The derivative of the same bulk modulus with respect to the grain's linear compressibility along the axis is −3·Ksym²·wsym, with the other compressibility and all expansion coefficients fixed. -/
theorem deriv_bulk_modulus_wrt_axial_compressibility (xa xc y p1 p2 wsym Ksym : ℝ) (hxa : 0 < xa) (hxc : 0 < xc) (hy : 0 < y) (hp1 : 0 < p1)
    (hp2 : 0 < p2) (hne : xc - xa ≠ 0) (hne1 : 3 * ((1 - wsym) * p1 + wsym * p2) ≠ 0)
    (hne2 : 3 * ((1 - (y - xa) / (xc - xa)) * p1 + (y - xa) / (xc - xa) * p2) ≠ 0)
    (ewsym : wsym = (y - xa) / (xc - xa))
    (eKsym : Ksym = 1 / (3 * ((1 - wsym) * p1 + wsym * p2))) :
    deriv (fun p2 ↦ 1 / (3 * ((1 - (y - xa) / (xc - xa)) * p1 + (y - xa) / (xc - xa) * p2))) p2 = (-3) * Ksym ^ 2 * wsym := by
  subst eKsym ewsym
  have hder : HasDerivAt (fun p2 ↦ 1 / (3 * ((1 - (y - xa) / (xc - xa)) * p1 + (y - xa) / (xc - xa) * p2))) _ p2 :=
    (hasDerivAt_const _ 1).fun_div ((((hasDerivAt_id' _).const_mul ((y - xa) / (xc - xa))).const_add ((1 - (y - xa) / (xc - xa)) * p1)).const_mul 3) hne2
  rw [hder.deriv]
  field_simp
  ring

/-- For positive compliances and unequal linear compressibilities, putting the Reuss bulk modulus K, with 1/K = 2·bas + bcs, into the expression xa + (xa − xc)·(1/(3K) − bas)/(bas − bcs) for the polycrystal's expansion coefficient gives (2·xa + xc)/3. -/
theorem expansion_at_reuss_bulk_modulus (S11 S12 S13 S33 xa xc bas bcs : ℝ) (hS11 : 0 < S11) (hS12 : 0 < S12) (hS13 : 0 < S13)
    (hS33 : 0 < S33) (hxa : 0 < xa) (hxc : 0 < xc) (hne : bas - bcs ≠ 0)
    (ebas : bas = S11 + S12 + S13) (ebcs : bcs = 2 * S13 + S33) :
    xa + (xa - xc) * ((2 * bas + bcs) / 3 - bas) / (bas - bcs) = (2 * xa + xc) / 3 := by
  subst ebcs ebas
  field_simp
  ring

end ThermalExpansionAndBulkModulusOf
